import Mathlib

/-!
# Partner potentials of the radial oscillator: unbroken and broken supersymmetry

A particle of mass m moves in an isotropic oscillator potential with angular frequency w > 0, in units ħ = 2m = 1. At radius r > 0, the radial potential for angular momentum l is w²r²/4 + l(l+1)/r². A superpotential W(r) defines two supersymmetric partner Hamiltonians with potentials V₋ = W² − dW/dr and V₊ = W² + dW/dr.

The superpotential Wu = wr/2 − (l+1)/r gives the unbroken factorisation, which has a normalisable zero mode. The superpotential Wb = wr/2 + k/r gives the broken factorisation, which for k ≥ 1 has none. Vup is V₊ for Wu, while Vbm and Vbp are V₋ and V₊ for Wb. The parameters l and k are real and here taken positive. Derivatives (deriv) are with respect to r.
-/

open Real

namespace PartnerPotentialsOfTheRadialOscillator

/-- For the unbroken superpotential, V₋ is the radial oscillator potential with angular momentum l, lowered by w(l + 3/2). -/
theorem unbroken_minus_potential_eq_shifted_oscillator (r w l Wu : ℝ) (hr : 0 < r) (hw : 0 < w) (hl : 0 < l)
    (eWu : Wu = w * r / 2 - (l + 1) / r) :
    Wu ^ 2 - deriv (fun r ↦ w * r / 2 - (l + 1) / r) r = w ^ 2 * r ^ 2 / 4 + l * (l + 1) / r ^ 2 - w * (l + 3 / 2) := by
  subst eWu
  have hder : HasDerivAt (fun r ↦ w * r / 2 - (l + 1) / r) _ r :=
    (((hasDerivAt_id' _).const_mul w).div_const 2).fun_sub ((hasDerivAt_const _ (l + 1)).fun_div (hasDerivAt_id' _) (by positivity))
  rw [hder.deriv]
  field_simp
  ring

/-- For the unbroken superpotential, V₊ is the radial oscillator potential with angular momentum l + 1, lowered by w(l + 1/2). -/
theorem unbroken_plus_potential_eq_shifted_oscillator (r w l Wu : ℝ) (hr : 0 < r) (hw : 0 < w) (hl : 0 < l)
    (eWu : Wu = w * r / 2 - (l + 1) / r) :
    Wu ^ 2 + deriv (fun r ↦ w * r / 2 - (l + 1) / r) r = w ^ 2 * r ^ 2 / 4 + (l + 1) * (l + 2) / r ^ 2 - w * (l + 1 / 2) := by
  subst eWu
  have hder : HasDerivAt (fun r ↦ w * r / 2 - (l + 1) / r) _ r :=
    (((hasDerivAt_id' _).const_mul w).div_const 2).fun_sub ((hasDerivAt_const _ (l + 1)).fun_div (hasDerivAt_id' _) (by positivity))
  rw [hder.deriv]
  field_simp
  ring

/-- The unbroken family is shape invariant: V₊ with parameter l equals V₋ with parameter l + 1, plus 2w. -/
theorem unbroken_potentials_shape_invariant (r w l Wu Vup : ℝ) (hr : 0 < r) (hw : 0 < w) (hl : 0 < l)
    (eWu : Wu = w * r / 2 - (l + 1) / r)
    (eVup : Vup = Wu ^ 2 + deriv (fun r ↦ w * r / 2 - (l + 1) / r) r) :
    Vup = (w * r / 2 - (l + 1 + 1) / r) ^ 2 - deriv (fun r ↦ w * r / 2 - (l + 1 + 1) / r) r + 2 * w := by
  subst eVup eWu
  have hder1 : HasDerivAt (fun r ↦ w * r / 2 - (l + 1) / r) _ r :=
    (((hasDerivAt_id' _).const_mul w).div_const 2).fun_sub ((hasDerivAt_const _ (l + 1)).fun_div (hasDerivAt_id' _) (by positivity))
  have hder2 : HasDerivAt (fun r ↦ w * r / 2 - (l + 1 + 1) / r) _ r :=
    (((hasDerivAt_id' _).const_mul w).div_const 2).fun_sub ((hasDerivAt_const _ (l + 1 + 1)).fun_div (hasDerivAt_id' _) (by positivity))
  rw [hder1.deriv, hder2.deriv]
  field_simp
  ring

/-- For the broken superpotential, V₋ is the radial oscillator potential with angular momentum k, raised by w(k − 1/2). -/
theorem broken_minus_potential_eq_shifted_oscillator (r w k Wb : ℝ) (hr : 0 < r) (hw : 0 < w) (hk : 0 < k) (eWb : Wb = w * r / 2 + k / r) :
    Wb ^ 2 - deriv (fun r ↦ w * r / 2 + k / r) r = w ^ 2 * r ^ 2 / 4 + k * (k + 1) / r ^ 2 + w * (k - 1 / 2) := by
  subst eWb
  have hder : HasDerivAt (fun r ↦ w * r / 2 + k / r) _ r :=
    (((hasDerivAt_id' _).const_mul w).div_const 2).fun_add ((hasDerivAt_const _ k).fun_div (hasDerivAt_id' _) (by positivity))
  rw [hder.deriv]
  field_simp
  ring

/-- For the broken superpotential, V₊ is the radial oscillator potential with angular momentum k − 1, raised by w(k + 1/2). -/
theorem broken_plus_potential_eq_shifted_oscillator (r w k Wb : ℝ) (hr : 0 < r) (hw : 0 < w) (hk : 0 < k) (eWb : Wb = w * r / 2 + k / r) :
    Wb ^ 2 + deriv (fun r ↦ w * r / 2 + k / r) r = w ^ 2 * r ^ 2 / 4 + k * (k - 1) / r ^ 2 + w * (k + 1 / 2) := by
  subst eWb
  have hder : HasDerivAt (fun r ↦ w * r / 2 + k / r) _ r :=
    (((hasDerivAt_id' _).const_mul w).div_const 2).fun_add ((hasDerivAt_const _ k).fun_div (hasDerivAt_id' _) (by positivity))
  rw [hder.deriv]
  field_simp
  ring

/-- The broken V₋ with parameter k equals the unbroken V₋ with l = k, raised by w(2k + 1). -/
theorem broken_minus_potential_eq_shifted_unbroken_minus (r w k Wb Vbm : ℝ) (hr : 0 < r) (hw : 0 < w) (hk : 0 < k) (eWb : Wb = w * r / 2 + k / r)
    (eVbm : Vbm = Wb ^ 2 - deriv (fun r ↦ w * r / 2 + k / r) r) :
    Vbm = (w * r / 2 - (k + 1) / r) ^ 2 - deriv (fun r ↦ w * r / 2 - (k + 1) / r) r + w * (2 * k + 1) := by
  subst eVbm eWb
  have hder1 : HasDerivAt (fun r ↦ w * r / 2 + k / r) _ r :=
    (((hasDerivAt_id' _).const_mul w).div_const 2).fun_add ((hasDerivAt_const _ k).fun_div (hasDerivAt_id' _) (by positivity))
  have hder2 : HasDerivAt (fun r ↦ w * r / 2 - (k + 1) / r) _ r :=
    (((hasDerivAt_id' _).const_mul w).div_const 2).fun_sub ((hasDerivAt_const _ (k + 1)).fun_div (hasDerivAt_id' _) (by positivity))
  rw [hder1.deriv, hder2.deriv]
  field_simp
  ring

/-- The broken V₊ with parameter k equals the unbroken V₋ with l = k − 1, raised by w(2k + 1). -/
theorem broken_plus_potential_eq_shifted_unbroken_minus (r w k Wb Vbp : ℝ) (hr : 0 < r) (hw : 0 < w) (hk : 0 < k) (eWb : Wb = w * r / 2 + k / r)
    (eVbp : Vbp = Wb ^ 2 + deriv (fun r ↦ w * r / 2 + k / r) r) :
    Vbp = (w * r / 2 - (k - 1 + 1) / r) ^ 2 - deriv (fun r ↦ w * r / 2 - (k - 1 + 1) / r) r + w * (2 * k + 1) := by
  subst eVbp eWb
  have hder1 : HasDerivAt (fun r ↦ w * r / 2 + k / r) _ r :=
    (((hasDerivAt_id' _).const_mul w).div_const 2).fun_add ((hasDerivAt_const _ k).fun_div (hasDerivAt_id' _) (by positivity))
  have hder2 : HasDerivAt (fun r ↦ w * r / 2 - (k - 1 + 1) / r) _ r :=
    (((hasDerivAt_id' _).const_mul w).div_const 2).fun_sub ((hasDerivAt_const _ (k - 1 + 1)).fun_div (hasDerivAt_id' _) (by positivity))
  rw [hder1.deriv, hder2.deriv]
  field_simp
  ring

/-- The broken family is shape invariant: V₊ with parameter k equals V₋ with parameter k − 1, plus 2w. -/
theorem broken_potentials_shape_invariant (r w k Wb Vbp : ℝ) (hr : 0 < r) (hw : 0 < w) (hk : 0 < k) (eWb : Wb = w * r / 2 + k / r)
    (eVbp : Vbp = Wb ^ 2 + deriv (fun r ↦ w * r / 2 + k / r) r) :
    Vbp = (w * r / 2 + (k - 1) / r) ^ 2 - deriv (fun r ↦ w * r / 2 + (k - 1) / r) r + 2 * w := by
  subst eVbp eWb
  have hder1 : HasDerivAt (fun r ↦ w * r / 2 + k / r) _ r :=
    (((hasDerivAt_id' _).const_mul w).div_const 2).fun_add ((hasDerivAt_const _ k).fun_div (hasDerivAt_id' _) (by positivity))
  have hder2 : HasDerivAt (fun r ↦ w * r / 2 + (k - 1) / r) _ r :=
    (((hasDerivAt_id' _).const_mul w).div_const 2).fun_add ((hasDerivAt_const _ (k - 1)).fun_div (hasDerivAt_id' _) (by positivity))
  rw [hder1.deriv, hder2.deriv]
  field_simp
  ring

end PartnerPotentialsOfTheRadialOscillator
